import Mathlib

/-!
# Density-driven error in Kohn–Sham theory: a single transition and the two-site gap

The density-driven error is an approximate functional's energy at its self-consistent density minus its energy at the exact density.

First, the Kohn–Sham response is assumed to consist of one transition, with gap eg and occupied–empty orbital product p. With ⟨a,b⟩ = ∫ab d³r, vp = ⟨p,δv⟩, where δv is the approximate minus exact exchange–correlation potential, and fp = ⟨p,f̃p⟩, where f̃ is the approximate Hartree–exchange–correlation kernel, both at the exact density. A density change y·p lowers the approximate energy, to second order, by −y·vp − (eg/4 + fp)·y²/2.

Second, NaCl is modelled by two electrons in two orthonormal orbitals with hopping matrix element −t and occupations 1 − x on Na and 1 + x on Cl. Dsx is the Kohn–Sham site energy difference (Na minus Cl) producing charge transfer x, and gapx is the Kohn–Sham gap.
-/

open Real

namespace DensityDrivenErrorInKohnSham

/-- For positive eg, fp and vp, the second-order energy lowering −y·vp − (eg/4 + fp)·y²/2, evaluated at the amplitude y = −vp/(eg/4 + fp), equals 2·vp²/(eg + 4·fp). -/
theorem single_transition_energy_lowering (eg fp vp : ℝ) (heg : 0 < eg) (hfp : 0 < fp) (hvp : 0 < vp) :
    (-((-vp) / (eg / 4 + fp))) * vp - (eg / 4 + fp) * ((-vp) / (eg / 4 + fp)) ^ 2 / 2 = 2 * vp ^ 2 / (eg + 4 * fp) := by
  field_simp
  ring

/-- For t > 0 and charge transfer 0 < x < 1, the site energy difference Dsx = 2tx/√(1 − x²) and the gap gapx = 2t/√(1 − x²) satisfy the two-level relation Dsx² + 4t² = gapx². -/
theorem two_site_gap_squared (x t Dsx gapx : ℝ) (hx : 0 < x) (ht : 0 < t) (hne : √(1 - x ^ 2) ≠ 0)
    (eDsx : Dsx = 2 * t * x / √(1 - x ^ 2)) (egapx : gapx = 2 * t / √(1 - x ^ 2)) :
    Dsx ^ 2 + 4 * t ^ 2 = gapx ^ 2 := by
  subst egapx eDsx
  grind

end DensityDrivenErrorInKohnSham
